import Mathlib

/-!
# Mean width and roughness of a resist line sampled at two or three sites

The width of a resist line is a stationary random process with mean w₀ and covariance S²·exp(−|x−y|/ξ) between positions x and y, where S² is the variance at a point and ξ the correlation length. The line is divided into N cells of length a, with one site at the centre of each. The symbols d1, d2, d3 are the deviations of the width from w₀ at sites 1, 2, 3, and r = exp(−a/ξ) is the correlation coefficient of neighbouring sites. Averages over sites use the divisor N. The within-line variance is the average squared difference between the site widths and the line's own mean width. The line-to-line variance of the mean width is S²·g_N, where

g_N = (1+r)/(N(1−r)) − 2r(1−r^N)/(N²(1−r)²).

This formula is taken as given. The theorems are algebraic identities for N = 2 and N = 3.
-/

open Real

namespace MeanWidthAndRoughnessOfA

/-- For a line with two sites, the within-line variance equals (d1 − d2)²/4, a quarter of the squared difference of the two widths. -/
theorem two_site_variance_eq_quarter_squared_difference (d1 d2 : ℝ) :
    ((d1 - (d1 + d2) / 2) ^ 2 + (d2 - (d1 + d2) / 2) ^ 2) / 2 = (d1 - d2) ^ 2 / 4 := by
  ring

/-- For a single line with three sites, the square of the mean width deviation plus the within-line variance equals the average of the squared deviations d1², d2², d3². -/
theorem three_site_squared_mean_add_variance_eq_mean_square (d1 d2 d3 : ℝ) :
    ((d1 + d2 + d3) / 3) ^ 2 + ((d1 - (d1 + d2 + d3) / 3) ^ 2 + (d2 - (d1 + d2 + d3) / 3) ^ 2 + (d3 - (d1 + d2 + d3) / 3) ^ 2) / 3 = (d1 ^ 2 + d2 ^ 2 + d3 ^ 2) / 3 := by
  ring

/-- For r > 0 and r ≠ 1, the formula for g_N, the fraction of the variance that lies in the mean width, reduces at N = 2 to (1 + r)/2. -/
theorem two_site_mean_width_variance_fraction (r : ℝ) (hr : 0 < r) (hne : 2 * (1 - r) ≠ 0) (hne1 : 4 * (1 - r) ^ 2 ≠ 0) :
    (1 + r) / (2 * (1 - r)) - 2 * r * (1 - r ^ 2) / (4 * (1 - r) ^ 2) = (1 + r) / 2 := by
  grind

/-- For r > 0 and r ≠ 1, the formula for g_N reduces at N = 3 to (3 + 4r + 2r²)/9. -/
theorem three_site_mean_width_variance_fraction (r : ℝ) (hr : 0 < r) (hne : 3 * (1 - r) ≠ 0) (hne1 : 9 * (1 - r) ^ 2 ≠ 0) :
    (1 + r) / (3 * (1 - r)) - 2 * r * (1 - r ^ 3) / (9 * (1 - r) ^ 2) = (3 + 4 * r + 2 * r ^ 2) / 9 := by
  grind

end MeanWidthAndRoughnessOfA
